import Mathlib

/-!
# Break-even width of copper and barrierless intermetallic lines

Two long rectangular trenches have the same width w and the same height. One holds copper between two sidewall barriers, each of thickness t; the other is filled entirely with an intermetallic. The resistivities are x for copper and y for the intermetallic, with x < y and r = x/y, and they do not depend on the width. Materials side by side in a trench conduct in parallel. At the break-even width both lines have the same resistance per unit length.

At first the barrier is insulating and absent from the trench floor. The last result allows for a floor barrier and for conduction in the barrier: p is the floor barrier thickness divided by the trench height, and q is the copper resistivity divided by the barrier resistivity.
-/

open Real

namespace BreakEvenWidthOfCopperAnd

/-- The ratio of the intermetallic line's resistance to the copper line's, (1 − 2t/w)/r, has the derivative 2t/(r w²) with respect to the trench width w. -/
theorem deriv_resistance_ratio_wrt_width (w t r : ℝ) (hw : 0 < w) (ht : 0 < t) (hr : 0 < r) :
    deriv (fun w ↦ (1 - 2 * t / w) / r) w = 2 * t / (r * w ^ 2) := by
  have hder : HasDerivAt (fun w ↦ (1 - 2 * t / w) / r) _ w :=
    (((hasDerivAt_const _ (2 * t)).fun_div (hasDerivAt_id' _) (by positivity)).const_sub 1).div_const r
  rw [hder.deriv]
  ring

/-- The relative sensitivity of the break-even width 2ty/(y − x) to the intermetallic resistivity y, that is, its derivative with respect to y times y and divided by the width itself, is −x/(y − x). -/
theorem relative_sensitivity_of_break_even_width_to_intermetallic_resistivity (x y t : ℝ) (hx : 0 < x) (hy : 0 < y) (ht : 0 < t) (hne : 2 * t * y / (y - x) ≠ 0)
    (hne1 : y - x ≠ 0) :
    deriv (fun y ↦ 2 * t * y / (y - x)) y * y / (2 * t * y / (y - x)) = (-x) / (y - x) := by
  have hder : HasDerivAt (fun y ↦ 2 * t * y / (y - x)) _ y :=
    ((hasDerivAt_id' _).const_mul (2 * t)).fun_div ((hasDerivAt_id' _).sub_const x) hne1
  rw [hder.deriv]
  field_simp
  ring

/-- With a floor barrier and a conducting barrier, the fraction of the trench width that copper occupies at break-even is (r − q)/((1 − p)(1 − q)). Its derivative with respect to q, at fixed r and p, is −(1 − r)/((1 − p)(1 − q)²). -/
theorem deriv_break_even_copper_width_fraction_wrt_barrier_conduction (r p q : ℝ) (hr : 0 < r) (hp : 0 < p) (hq : 0 < q) (hne : (1 - p) * (1 - q) ≠ 0)
    (hne1 : (1 - p) * (1 - q) ^ 2 ≠ 0) :
    deriv (fun q ↦ (r - q) / ((1 - p) * (1 - q))) q = (-(1 - r)) / ((1 - p) * (1 - q) ^ 2) := by
  have hder : HasDerivAt (fun q ↦ (r - q) / ((1 - p) * (1 - q))) _ q :=
    ((hasDerivAt_id' _).const_sub r).fun_div (((hasDerivAt_id' _).const_sub 1).const_mul (1 - p)) hne
  rw [hder.deriv]
  field_simp
  ring

end BreakEvenWidthOfCopperAnd
